import Mathlib

/-!
# Second-order Mathieu characteristic values: a particle in a box and a sixfold rotor

Mathieu's equation y″ + (a − 2q cos 2x)y = 0 has characteristic values a_r (even solutions) and b_r (odd solutions) tending to r² as q → 0. Perturbation theory gives, to leading order, a₁ − b₁ ≈ 2q, a₂ ≈ 4 + 5q²/12 and b₂ ≈ 4 − q²/12. The theorems check algebraic steps, with all variables real.

For a particle of mass M in a box 0 ≤ z ≤ L with potential Vs·cos(2πz/L), EL = π²ħ²/(2ML²), q = Vs/(2·EL), and the levels are EL·b_r.

For a sixfold rotor with potential (Vs/2)(1 − cos 6φ), Vs is instead the barrier height, and Bs = ħ²/(2I), with I the reduced moment of inertia. Here q = Vs/(36·Bs) and the energy is Vs/2 + 9·Bs·a. The symbol mq is |m| for the free state exp(imφ); mq/3 replaces r.
-/

open Real

namespace SecondOrderMathieuCharacteristicValuesA

/-- For positive r ≠ 1, the second-order terms 1/(r² − (r − 2)²) and 1/(r² − (r + 2)²), from the neighbours r − 2 and r + 2 coupled with matrix element 1, add up to 1/(2(r² − 1)). -/
theorem mathieu_second_order_sum (r : ℝ) (hr : 0 < r) (hne : r ^ 2 - (r - 2) ^ 2 ≠ 0) (hne1 : r ^ 2 - (r + 2) ^ 2 ≠ 0)
    (hne2 : 2 * (r ^ 2 - 1) ≠ 0) :
    1 / (r ^ 2 - (r - 2) ^ 2) + 1 / (r ^ 2 - (r + 2) ^ 2) = 1 / (2 * (r ^ 2 - 1)) := by
  grind

/-- With q = Vs/(2·EL), the second-order term EL·q²/(2(r² − 1)), which applies to the box levels r ≥ 3, equals Vs²/(8(r² − 1)·EL). -/
theorem box_second_order_shift (r Vs EL : ℝ) (hr : 0 < r) (hVs : 0 < Vs) (hEL : 0 < EL) (hne : 2 * (r ^ 2 - 1) ≠ 0)
    (hne1 : 8 * (r ^ 2 - 1) * EL ≠ 0) :
    EL * (Vs / (2 * EL)) ^ 2 / (2 * (r ^ 2 - 1)) = Vs ^ 2 / (8 * (r ^ 2 - 1) * EL) := by
  field_simp
  ring

/-- With q = Vs/(36·Bs), the first-order splitting 18·Bs·q of the rotor pair |m| = 3 equals Vs/2, half the barrier height. -/
theorem rotor_m3_first_order_splitting (Bs Vs : ℝ) (hBs : 0 < Bs) (hVs : 0 < Vs) :
    18 * Bs * Vs / (36 * Bs) = Vs / 2 := by
  field_simp
  ring

/-- With q = Vs/(36·Bs), the second-order splitting 9·Bs·(5/12 + 1/12)·q² of the rotor pair |m| = 6 equals Vs²/(288·Bs). -/
theorem rotor_m6_second_order_splitting (Bs Vs : ℝ) (hBs : 0 < Bs) (hVs : 0 < Vs) :
    9 * Bs * (5 / 12 + 1 / 12) * (Vs / (36 * Bs)) ^ 2 = Vs ^ 2 / (288 * Bs) := by
  field_simp
  ring

/-- With ν = mq/3 ≠ 1 and q = Vs/(36·Bs), the expression 9·Bs·(ν² + q²/(2(ν² − 1))) equals Bs·mq² + Vs²/(32·Bs·(mq² − 9)). For m not a multiple of 3, this is the rotor energy through second order, measured from Vs/2. -/
theorem rotor_energy_through_second_order (mq Bs Vs : ℝ) (hmq : 0 < mq) (hBs : 0 < Bs) (hVs : 0 < Vs)
    (hne : 2 * ((mq / 3) ^ 2 - 1) ≠ 0) (hne1 : 32 * Bs * (mq ^ 2 - 9) ≠ 0) :
    9 * Bs * ((mq / 3) ^ 2 + (Vs / (36 * Bs)) ^ 2 / (2 * ((mq / 3) ^ 2 - 1))) = Bs * mq ^ 2 + Vs ^ 2 / (32 * Bs * (mq ^ 2 - 9)) := by
  field_simp
  ring

end SecondOrderMathieuCharacteristicValuesA
